import Mathlib

/-!
# Electrostatic force between a spherical tip and a conducting plane at small gap

A conducting sphere of radius R sits in vacuum above the plane surface of a conducting half-space, as a model of a probe tip on an oscillating cantilever. The potential difference U across the gap is constant, and the charges follow the motion quasi-statically. For a gap much smaller than R, the electrostatic force on the sphere is, to leading order, −b/y, where a positive sign means pointing away from the plane. This force law is taken as given here. The symbol y is the gap between the sphere's lowest point and the plane, at equilibrium when the tip oscillates, and b = πε₀RU², with ε₀ the vacuum permittivity. The symbol x is the displacement of the tip from equilibrium, counted positive away from the plane.
-/

open Real

namespace ElectrostaticForceBetweenASphericalTip

/-- The derivative of the electrostatic force −b/y with respect to the gap y is b/y². -/
theorem force_gradient_eq_coefficient_div_gap_sq (y b : ℝ) (hy : 0 < y) (hb : 0 < b) :
    deriv (fun y ↦ (-b) / y) y = b / y ^ 2 := by
  have hder : HasDerivAt (fun y ↦ (-b) / y) _ y :=
    (hasDerivAt_const _ (-b)).fun_div (hasDerivAt_id' _) (by positivity)
  rw [hder.deriv]
  ring

/-- When the tip moves away from the plane by x, from gap y to gap y + x, the force −b/y changes by exactly (b/y²)·x divided by 1 + x/y. -/
theorem force_change_under_outward_displacement (x y b : ℝ) (hx : 0 < x) (hy : 0 < y) (hb : 0 < b) :
    (-b) / (y + x) + b / y = b / y ^ 2 * x / (1 + x / y) := by
  field_simp
  ring

end ElectrostaticForceBetweenASphericalTip
